import Mathlib

/-!
# Variance of population splitting in Monte Carlo gate-current estimates: derivatives for choosing the stages

A channel electron is injected into a memory cell's storage layer with probability p. Population splitting estimates p, and hence the gate current, by dividing the climb to the injection energy into K independent stages, each started with n simulated carriers. For a stage with passage probability q, put x = −ln q > 0. The estimate's relative variance V is such that ln(1 + V) is the sum over the stages of g(x) = ln((n − 1 + exp x)/n).

For equal stages, x = L/K with L = ln(1/p). If each started flight costs one unit of work, the total work is W = Kn. To first order in 1/n, V is then L²f(x)/W, where f(x) = (exp x − 1)/x² and K is treated as continuous. All derivatives are with respect to x, and log is the natural logarithm.
-/

open Real

namespace VarianceOfPopulationSplittingInMonte

/-- For x > 0 and n > 0, with n − 1 + exp x nonzero, one stage's contribution g(x) = ln((n − 1 + exp x)/n) to ln(1 + V) has the derivative exp x/(n − 1 + exp x) with respect to x. -/
theorem deriv_stage_contribution_to_log_one_add_variance (x n : ℝ) (hx : 0 < x) (hn : 0 < n) (hne : n - 1 + exp x ≠ 0) :
    deriv (fun x ↦ log ((n - 1 + exp x) / n)) x = exp x / (n - 1 + exp x) := by
  have hder : HasDerivAt (fun x ↦ log ((n - 1 + exp x) / n)) _ x :=
    (((hasDerivAt_id' _).exp.const_add (n - 1)).div_const n).log (by positivity)
  rw [hder.deriv]
  field_simp

/-- For x > 0, the factor f(x) = (exp x − 1)/x² in the first-order relative variance at fixed work has the derivative f′(x) = ((x − 2) exp x + 2)/x³. -/
theorem deriv_first_order_variance_factor (x : ℝ) (hx : 0 < x) :
    deriv (fun x ↦ (exp x - 1) / x ^ 2) x = ((x - 2) * exp x + 2) / x ^ 3 := by
  have hder : HasDerivAt (fun x ↦ (exp x - 1) / x ^ 2) _ x :=
    ((hasDerivAt_id' _).exp.sub_const 1).fun_div ((hasDerivAt_id' _).fun_pow 2) (by positivity)
  rw [hder.deriv]
  field_simp
  ring

/-- For x > 0, the numerator (x − 2) exp x + 2 of f′(x) has the derivative (x − 1) exp x. -/
theorem deriv_numerator_of_variance_factor_slope (x : ℝ) (hx : 0 < x) :
    deriv (fun x ↦ (x - 2) * exp x + 2) x = (x - 1) * exp x := by
  have hder : HasDerivAt (fun x ↦ (x - 2) * exp x + 2) _ x :=
    (((hasDerivAt_id' _).sub_const 2).fun_mul (hasDerivAt_id' _).exp).add_const 2
  rw [hder.deriv]
  ring

end VarianceOfPopulationSplittingInMonte
